import Mathlib

/-!
# Interdiffusion in a binary liquid: Darken deviation, thermodynamic factor and inertia

A model binary liquid has mole fractions x and 1 − x of species 1 and 2, with atomic masses sm1 and sm2. Atom pairs exert friction proportional to relative velocity, with coefficients sa = ζ₁₁, sb = ζ₁₂, sd = ζ₂₂. The total frictions are ζ₁ = x·sa + (1 − x)·sb and ζ₂ = x·sb + (1 − x)·sd. Taken as given for a large system are the Maxwell–Stefan coefficient D_MS = k_BT/sb and the Darken value D_Dar = k_BT·((1 − x)/ζ₁ + x/ζ₂).

The mixture is a regular solution with interaction energy Ω and som = Ω/(k_BT), so species 1 has activity coefficient γ₁ with ln γ₁ = som·(1 − x)².

The relative motion of the two species has inertia m* = sm1·sm2/(x·sm1 + (1 − x)·sm2) at zero total momentum, and m_c = (1 − x)·sm1 + x·sm2 at uniform number density.
-/

open Real

namespace InterdiffusionInABinaryLiquidDarken

/-- The expression 1 − ζ₁₂·((1 − x)/ζ₁ + x/ζ₂), which is the model's relative deviation (D_MS − D_Dar)/D_MS from the Darken value, equals x(1 − x)(ζ₁₁ζ₂₂ − ζ₁₂²)/(ζ₁ζ₂). -/
theorem relative_deviation_from_darken_in_terms_of_frictions (x sa sb sd : ℝ) (hx : 0 < x) (hsa : 0 < sa) (hsb : 0 < sb) (hsd : 0 < sd)
    (hne : x * sa + (1 - x) * sb ≠ 0) (hne1 : x * sb + (1 - x) * sd ≠ 0)
    (hne2 : (x * sa + (1 - x) * sb) * (x * sb + (1 - x) * sd) ≠ 0) :
    1 - sb * ((1 - x) / (x * sa + (1 - x) * sb) + x / (x * sb + (1 - x) * sd)) = x * (1 - x) * (sa * sd - sb ^ 2) / ((x * sa + (1 - x) * sb) * (x * sb + (1 - x) * sd)) := by
  grind

/-- For a regular solution with Ω > 0 and ln γ₁ = (Ω/k_BT)(1 − x)², the thermodynamic factor 1 + x·d(ln γ₁)/dx equals 1 − 2(Ω/k_BT)·x(1 − x). -/
theorem regular_solution_thermodynamic_factor (x som : ℝ) (hx : 0 < x) (hsom : 0 < som) :
    1 + x * deriv (fun x ↦ som * (1 - x) ^ 2) x = 1 - 2 * som * x * (1 - x) := by
  have hder : HasDerivAt (fun x ↦ som * (1 - x) ^ 2) _ x :=
    (((hasDerivAt_id' _).const_sub 1).fun_pow 2).const_mul som
  rw [hder.deriv]
  ring

/-- The difference m_c − m* between the inertia at uniform number density and that at zero total momentum equals x(1 − x)(sm1 − sm2)² divided by the mean atomic mass x·sm1 + (1 − x)·sm2. -/
theorem inertia_difference_uniform_density_vs_zero_momentum (x sm1 sm2 : ℝ) (hx : 0 < x) (hsm1 : 0 < sm1) (hsm2 : 0 < sm2)
    (hne : x * sm1 + (1 - x) * sm2 ≠ 0) :
    (1 - x) * sm1 + x * sm2 - sm1 * sm2 / (x * sm1 + (1 - x) * sm2) = x * (1 - x) * (sm1 - sm2) ^ 2 / (x * sm1 + (1 - x) * sm2) := by
  field_simp
  ring

end InterdiffusionInABinaryLiquidDarken
